import Mathlib

/-!
# Partial photodissociation cross section from a wavepacket's channel amplitude

A diatomic of reduced mass ms is photodissociated by a weak field Ef·cos(w·t); hb is ħ, ep is ε₀, cc is light speed. In one open product channel, fragments have wavenumber k and speed vs = hb·k/ms. The wavepacket χ(t) starts as the initial state times the transition dipole along the polarisation. al is the modulus of this channel's component of ∫₀^∞ exp(iEt/ħ)χ(t) dt at large bond length, E being the initial energy plus hb·w.

Taken as given: the partial cross section is the fragment current vs·(Ef/(2·hb))²·al² divided by the photon flux ep·cc·Ef²/(2·hb·w). The energy-normalised scattering state outgoing in this channel alone carries the factor 1/√(2π·hb·vs), and its dipole matrix element M with the initial state obeys |M|² = vs·al²/(2π·hb). The half-line overlap of two outgoing waves contains a delta function in wavenumber of weight π. All variables in the theorems are positive.
-/

open Real

namespace PartialPhotodissociationCrossSectionFromA

/-- The fragment current in a channel divided by the photon flux equals w·k·al²/(2·ep·cc·ms), in which the field amplitude no longer appears. -/
theorem fragment_current_over_photon_flux (k hb ms al Ef w ep cc vs : ℝ) (hk : 0 < k) (hhb : 0 < hb) (hms : 0 < ms) (hal : 0 < al)
    (hEf : 0 < Ef) (hw : 0 < w) (hep : 0 < ep) (hcc : 0 < cc) (evs : vs = hb * k / ms) :
    vs * (Ef / (2 * hb)) ^ 2 * al ^ 2 / (ep * cc * Ef ^ 2 / (2 * hb * w)) = w * k * al ^ 2 / (2 * ep * cc * ms) := by
  subst evs
  field_simp

/-- The weight π, multiplied by the derivative of the kinetic energy hb²·k²/(2·ms) with respect to k and by the squared normalisation factor 1/(2π·hb·vs), equals 1/2. -/
theorem outgoing_wave_normalisation_weight_eq_half (k hb ms vs : ℝ) (hk : 0 < k) (hhb : 0 < hb) (hms : 0 < ms) (evs : vs = hb * k / ms) :
    π * deriv (fun k ↦ hb ^ 2 * k ^ 2 / (2 * ms)) k / (2 * π * hb * vs) = 1 / 2 := by
  subst evs
  have hder : HasDerivAt (fun k ↦ hb ^ 2 * k ^ 2 / (2 * ms)) _ k :=
    (((hasDerivAt_id' _).fun_pow 2).const_mul (hb ^ 2)).div_const (2 * ms)
  rw [hder.deriv]
  field_simp
  ring

/-- The wavepacket expression w·k·al²/(2·ep·cc·ms) for the partial cross section equals π·w/(ep·cc) times vs·al²/(2π·hb), the expression for the squared dipole matrix element |M|². -/
theorem wavepacket_cross_section_eq_stationary_form (k hb ms al w ep cc vs : ℝ) (hk : 0 < k) (hhb : 0 < hb) (hms : 0 < ms) (hal : 0 < al)
    (hw : 0 < w) (hep : 0 < ep) (hcc : 0 < cc) (evs : vs = hb * k / ms) :
    w * k * al ^ 2 / (2 * ep * cc * ms) = π * w / (ep * cc) * vs * al ^ 2 / (2 * π * hb) := by
  subst evs
  field_simp

end PartialPhotodissociationCrossSectionFromA
